import Mathlib

/-!
# Three-dimensional Poole–Frenkel enhancement of electron emission

An electron leaves a trap that has charge +q when empty, in a uniform electric field of magnitude F and a homogeneous, isotropic dielectric of absolute static permittivity ε. It leaves along a straight ray. In the hemisphere around the electric force on the electron, it passes classically over a barrier lowered by Δ₀√(cos θ), where θ is the angle from the force and Δ₀ = √(q³F/(πε)). In the other hemisphere the emission rate per unit solid angle keeps its zero-field value. The prefactor of the rate depends on neither direction nor field, and tunnelling is left out.

The symbol g is the largest barrier lowering divided by the thermal energy, g = Δ₀/(kT), with k Boltzmann's constant and T the temperature. The enhancement, which is the total emission rate in the field divided by that at zero field, is 1/2 + [1 + (g − 1) exp(g)]/g² for g > 0.
-/

open Real

namespace ThreeDimensionalPooleFrenkelEnhancementOf

/-- For g > 0, the enhancement multiplied by g exp(−g) equals 1 − 1/g + exp(−g)/g + g exp(−g)/2. -/
theorem enhancement_mul_g_mul_exp_neg_g (g : ℝ) (hg : 0 < g) :
    g * exp (-g) * (1 / 2 + (1 + (g - 1) * exp g) / g ^ 2) = 1 - 1 / g + exp (-g) / g + g * exp (-g) / 2 := by
  simp only [Real.exp_add, Real.exp_sub, Real.exp_neg]
  field_simp
  ring

/-- For g > 0, the derivative of the enhancement with respect to g is [(g² − 2g + 2) exp(g) − 2]/g³. -/
theorem deriv_enhancement_wrt_g (g : ℝ) (hg : 0 < g) :
    deriv (fun g ↦ 1 / 2 + (1 + (g - 1) * exp g) / g ^ 2) g = ((g ^ 2 - 2 * g + 2) * exp g - 2) / g ^ 3 := by
  have hder : HasDerivAt (fun g ↦ 1 / 2 + (1 + (g - 1) * exp g) / g ^ 2) _ g :=
    (((((hasDerivAt_id' _).sub_const 1).fun_mul (hasDerivAt_id' _).exp).const_add 1).fun_div ((hasDerivAt_id' _).fun_pow 2) (by positivity)).const_add (1 / 2)
  rw [hder.deriv]
  field_simp
  ring

end ThreeDimensionalPooleFrenkelEnhancementOf
